import Mathlib

/-!
# Stationary fluxes of a qutrit absorption refrigerator and the three-level maser

A qutrit absorption refrigerator has levels 0, 1, 2. Markovian cold, work and hot baths act on the transitions 0↔1, 1↔2 and 0↔2, of angular frequencies wc, ww and wc + ww, with upward rates uc, uw, uh and downward rates dc, dw, dh. Their inverse temperatures 1/(k_B·T) are bc, bw, bh. Fluxes count positive along 0→1→2→0. S0, S1, S2 are the unnormalized stationary populations; dividing by S0 + S1 + S2 gives probabilities.

In the three-level maser, a resonant classical drive of angular Rabi frequency Om replaces the work bath (rotating-wave approximation). Wd = Om²/(dc + dh) is its effective rate, and M0, M1, M2 are S0, S1, S2 with uw = dw = Wd. The quantity coh = Om·(M1 − M2)/(dc + dh) is the imaginary part of the stationary coherence ρ₁₂, multiplied by M0 + M1 + M2.
-/

open Real

namespace StationaryFluxesOfAQutritAbsorption

/-- With the unnormalized populations S0 and S1, the net flux from 0 to 1 through the cold bath equals uc·uw·dh − dc·dw·uh, the product of the rates around the forward cycle minus that around the reverse cycle. -/
theorem cold_flux_eq_cycle_rate_difference (uc dc uw dw uh dh S0 S1 : ℝ) (huc : 0 < uc) (hdc : 0 < dc) (huw : 0 < uw) (hdw : 0 < dw)
    (huh : 0 < uh) (hdh : 0 < dh) (eS0 : S0 = dc * dh + dc * dw + uw * dh)
    (eS1 : S1 = uc * dw + uc * dh + uh * dw) :
    uc * S0 - dc * S1 = uc * uw * dh - dc * dw * uh := by
  subst eS1 eS0
  ring

/-- With the unnormalized populations S1 and S2, the net flux from 1 to 2 through the work bath equals uc·uw·dh − dc·dw·uh. -/
theorem work_flux_eq_cycle_rate_difference (uc dc uw dw uh dh S1 S2 : ℝ) (huc : 0 < uc) (hdc : 0 < dc) (huw : 0 < uw) (hdw : 0 < dw)
    (huh : 0 < uh) (hdh : 0 < dh) (eS1 : S1 = uc * dw + uc * dh + uh * dw)
    (eS2 : S2 = uh * uw + uc * uw + dc * uh) :
    uw * S1 - dw * S2 = uc * uw * dh - dc * dw * uh := by
  subst eS2 eS1
  ring

/-- With the unnormalized populations S2 and S0, the net flux from 2 to 0 through the hot bath equals uc·uw·dh − dc·dw·uh. -/
theorem hot_flux_eq_cycle_rate_difference (uc dc uw dw uh dh S0 S2 : ℝ) (huc : 0 < uc) (hdc : 0 < dc) (huw : 0 < uw) (hdw : 0 < dw)
    (huh : 0 < uh) (hdh : 0 < dh) (eS0 : S0 = dc * dh + dc * dw + uw * dh)
    (eS2 : S2 = uh * uw + uc * uw + dc * uh) :
    dh * S2 - uh * S0 = uc * uw * dh - dc * dw * uh := by
  subst eS2 eS0
  ring

/-- The cycle affinity divided by ħ, bh·(wc + ww) − bc·wc − bw·ww, equals the work frequency times (bh − bw) minus the cold frequency times (bc − bh). -/
theorem cycle_affinity_in_inverse_temperature_differences (bc bh bw wc ww : ℝ) (hbc : 0 < bc) (hbh : 0 < bh) (hbw : 0 < bw) (hwc : 0 < wc)
    (hww : 0 < ww) :
    bh * (wc + ww) - bc * wc - bw * ww = ww * (bh - bw) - wc * (bc - bh) := by
  ring

/-- In the maser, with the unnormalized populations M0, M1, M2, the driven flux Om·coh from 1 to 2 equals the net flux from 0 to 1 through the cold bath. -/
theorem maser_driven_flux_eq_cold_flux (uc dc uh dh Om Wd M0 M1 M2 coh : ℝ) (huc : 0 < uc) (hdc : 0 < dc) (huh : 0 < uh)
    (hdh : 0 < dh) (hOm : 0 < Om) (eWd : Wd = Om ^ 2 / (dc + dh))
    (eM0 : M0 = dc * dh + dc * Wd + Wd * dh) (eM1 : M1 = uc * Wd + uc * dh + uh * Wd)
    (eM2 : M2 = uh * Wd + uc * Wd + dc * uh) (ecoh : coh = Om * (M1 - M2) / (dc + dh)) :
    Om * coh = uc * M0 - dc * M1 := by
  subst ecoh eM2 eM1 eM0 eWd
  ring

end StationaryFluxesOfAQutritAbsorption
